import Mathlib

/-!
# Antimony diffusion in silicon during dry oxidation

Antimony in silicon diffuses in pairs with self-interstitials or vacancies. The pairs are in local equilibrium, the doping is intrinsic, and the defect densities are uniform across the antimony layer. Oxidation multiplies the interstitial density by s relative to equilibrium, and balanced recombination and generation divide the vacancy density by s.

For interstitial and vacancy pairs respectively, dI and dV are the pair diffusivities, and kI and kV the pair density divided by the product of antimony and free defect densities. The equilibrium densities of free interstitials and vacancies are cI and cV. The fraction of the equilibrium diffusivity carried by interstitial pairs is f.

Identical buried layers undergo an inert and an oxidizing anneal of equal temperature and duration. The variance of the antimony depth profile is y before annealing, b after the inert anneal and a after oxidation. The ratio of the time-averaged diffusivity during oxidation to the equilibrium diffusivity is (a − y)/(b − y).
-/

open Real

namespace AntimonyDiffusionInSiliconDuringDry

/-- The antimony diffusivity at interstitial density cI·s and vacancy density cV/s, divided by its equilibrium value, equals the interstitial-pair fraction times s plus the remaining fraction divided by s. -/
theorem diffusivity_ratio_eq_interstitial_add_vacancy (s dI dV kI kV cI cV : ℝ) (hs : 0 < s) (hdI : 0 < dI) (hdV : 0 < dV) (hkI : 0 < kI)
    (hkV : 0 < kV) (hcI : 0 < cI) (hcV : 0 < cV) :
    (dI * kI * cI * s + dV * kV * cV / s) / (dI * kI * cI + dV * kV * cV) = dI * kI * cI / (dI * kI * cI + dV * kV * cV) * s + (1 - dI * kI * cI / (dI * kI * cI + dV * kV * cV)) / s := by
  field_simp
  ring

/-- The relative change of the diffusivity from its equilibrium value, f·s + (1 − f)/s − 1, equals (s − 1)(f·s − (1 − f))/s. -/
theorem diffusivity_ratio_sub_one_factorization (s f : ℝ) (hs : 0 < s) (hf : 0 < f) :
    f * s + (1 - f) / s - 1 = (s - 1) * (f * s - (1 - f)) / s := by
  field_simp
  ring

/-- The derivative of the diffusivity ratio (a − y)/(b − y) with respect to the initial variance y, at fixed final variances a and b, is (a − b)/(b − y)². -/
theorem deriv_diffusivity_ratio_wrt_initial_variance (y a b : ℝ) (hy : 0 < y) (ha : 0 < a) (hb : 0 < b) (hne : b - y ≠ 0)
    (hne1 : (b - y) ^ 2 ≠ 0) :
    deriv (fun y ↦ (a - y) / (b - y)) y = (a - b) / (b - y) ^ 2 := by
  have hder : HasDerivAt (fun y ↦ (a - y) / (b - y)) _ y :=
    ((hasDerivAt_id' _).const_sub a).fun_div ((hasDerivAt_id' _).const_sub b) hne
  rw [hder.deriv]
  ring

end AntimonyDiffusionInSiliconDuringDry
